import Mathlib

/-!
# Lateral field near the drain of a p-channel MOSFET in saturation

In a silicon p-channel MOSFET in saturation, the lateral field rises towards the drain. The model takes the charge per area in the velocity-saturated layer as constant and balanced by the vertical flux alone at the saturation point. y is the distance from that point towards the drain, and Es is the lateral field at y = 0. The length b is √(εs·tox·xj/εox), with the permittivities εs of silicon and εox of the oxide, the oxide thickness tox and the layer depth xj. Cx = εox/tox is the oxide capacitance per area. V is the drop of the surface potential from the source end of the channel to y, V0 is its value at y = 0, and G is the drop from the same starting potential to the gate potential. u is the value of V − V0 at the drain.
-/

open Real

namespace LateralFieldNearTheDrainOf

/-- If the potential drop beyond the saturation point is b·Es·sinh(y/b), its derivative with respect to y is the lateral field Es·cosh(y/b). -/
theorem deriv_sinh_potential_eq_cosh_field (y b Es : ℝ) (hy : 0 < y) (hb : 0 < b) (hEs : 0 < Es) :
    deriv (fun y ↦ b * Es * sinh (y / b)) y = Es * cosh (y / b) := by
  have hder : HasDerivAt (fun y ↦ b * Es * sinh (y / b)) _ y :=
    ((hasDerivAt_id' _).div_const b).sinh.const_mul (b * Es)
  rw [hder.deriv]
  field_simp

/-- The field energy of the oxide per area plus the charge term Cx·(G − V0)·V equals Cx·(V − V0)²/2 plus a term that does not contain V. -/
theorem oxide_energy_add_charge_term_eq_complete_square (Cx G V V0 : ℝ) (hCx : 0 < Cx) (hG : 0 < G) (hV : 0 < V) (hV0 : 0 < V0) :
    Cx * (G - V) ^ 2 / 2 + Cx * (G - V0) * V = Cx * (V - V0) ^ 2 / 2 + Cx * (G ^ 2 - V0 ^ 2) / 2 := by
  ring

/-- For the cosh field and the sinh potential drop, the square of the field minus the square of the potential drop divided by b² has zero derivative with respect to y. -/
theorem deriv_field_sq_sub_potential_sq_eq_zero (y b Es : ℝ) (hy : 0 < y) (hb : 0 < b) (hEs : 0 < Es) :
    deriv (fun y ↦ (Es * cosh (y / b)) ^ 2 - (b * Es * sinh (y / b)) ^ 2 / b ^ 2) y = 0 := by
  have hder : HasDerivAt (fun y ↦ (Es * cosh (y / b)) ^ 2 - (b * Es * sinh (y / b)) ^ 2 / b ^ 2) _ y :=
    ((((hasDerivAt_id' _).div_const b).cosh.const_mul Es).fun_pow 2).fun_sub (((((hasDerivAt_id' _).div_const b).sinh.const_mul (b * Es)).fun_pow 2).div_const (b ^ 2))
  rw [hder.deriv]
  field_simp
  ring

/-- The derivative of the peak field √((u/b)² + Es²) with respect to u, at fixed b and Es, is u divided by b² times the peak field. -/
theorem deriv_peak_field_wrt_drain_excess_voltage (b Es u : ℝ) (hb : 0 < b) (hEs : 0 < Es) (hu : 0 < u) :
    deriv (fun u ↦ √((u / b) ^ 2 + Es ^ 2)) u = u / (b ^ 2 * √((u / b) ^ 2 + Es ^ 2)) := by
  have hder : HasDerivAt (fun u ↦ √((u / b) ^ 2 + Es ^ 2)) _ u :=
    ((((hasDerivAt_id' _).div_const b).fun_pow 2).add_const (Es ^ 2)).sqrt (by positivity)
  rw [hder.deriv]
  ring

end LateralFieldNearTheDrainOf
